import Mathlib

/-!
# Two steps in deriving the potential of a Gaussian charge

A unit Gaussian charge has the density ρ(r) = (p/π)^(3/2) exp(−pr²), where the exponent p > 0 is an inverse squared length. Its potential is sought at a field point at distance R from the centre, in units where a unit point charge has the potential 1/r. The Coulomb kernel is written as 1/s = (2/√π) ∫₀^∞ exp(−s²t²) dt, where s is the distance from source point to field point and the integration variable t is an inverse length. The Coulomb integral then contains a product of two Gaussians with different centres. The symbol x is the Cartesian coordinate of the source point along the axis from the centre to the field point. After the volume integration, the substitution u = t/√(p + t²) reduces the remaining integral over t to one over 0 ≤ u ≤ 1.
-/

open Real

namespace TwoStepsInDerivingThePotential

/-- For positive t, p, R and x, the sum px² + t²(x − R)² from the exponents of the charge Gaussian and the kernel Gaussian along the axis equals (p + t²)(x − t²R/(p + t²))² plus the term pt²R²/(p + t²), which does not depend on x. -/
theorem complete_square_in_gaussian_product_exponent (t p R x : ℝ) (ht : 0 < t) (hp : 0 < p) (hR : 0 < R) (hx : 0 < x) :
    p * x ^ 2 + t ^ 2 * (x - R) ^ 2 = (p + t ^ 2) * (x - t ^ 2 * R / (p + t ^ 2)) ^ 2 + p * t ^ 2 * R ^ 2 / (p + t ^ 2) := by
  field_simp
  ring

/-- For positive t and p, the substitution variable u = t/√(p + t²) has the derivative du/dt = p/(p + t²)^(3/2). -/
theorem derivative_of_substitution_variable (t p : ℝ) (ht : 0 < t) (hp : 0 < p) :
    deriv (fun t ↦ t / √(p + t ^ 2)) t = p / (√(p + t ^ 2)) ^ 3 := by
  have hder : HasDerivAt (fun t ↦ t / √(p + t ^ 2)) _ t :=
    (hasDerivAt_id' _).fun_div ((((hasDerivAt_id' _).fun_pow 2).const_add p).sqrt (by positivity)) (by positivity)
  rw [hder.deriv]
  field_simp
  rw [Real.sq_sqrt (by positivity)]
  ring

end TwoStepsInDerivingThePotential
